import Mathlib

/-!
# Field components from the vector potential of a tilted magnetic field

A two-dimensional electron gas lies in the xy plane, in a uniform magnetic field tilted from the layer normal z towards the x axis. The orbital splitting follows the normal field component, and the spin splitting follows the whole field. The field is described by the vector potential A = (0, A_y, 0), with A_y = Bt (x cos th − z sin th). Here Bt is the magnitude of the total field, th is the angle between the field and the normal, x is the in-plane coordinate in the direction of the tilt, and z is the coordinate along the normal. The theorems compute the x and z components of the curl of A, which are −∂A_y/∂z and ∂A_y/∂x. Both are stated for positive x, z, Bt and th.
-/

open Real

namespace FieldComponentsFromTheVectorPotential

/-- The x component of the curl of the vector potential, −∂A_y/∂z, equals the in-plane field component Bt sin th. -/
theorem curl_x_component_eq_in_plane_field (x z Bt th : ℝ) (hx : 0 < x) (hz : 0 < z) (hBt : 0 < Bt) (hth : 0 < th) :
    -deriv (fun z ↦ Bt * (x * cos th - z * sin th)) z = Bt * sin th := by
  have hder : HasDerivAt (fun z ↦ Bt * (x * cos th - z * sin th)) _ z :=
    (((hasDerivAt_id' _).mul_const (sin th)).const_sub (x * cos th)).const_mul Bt
  rw [hder.deriv]
  ring

/-- The z component of the curl of the vector potential, ∂A_y/∂x, equals the field component along the layer normal, Bt cos th. -/
theorem curl_z_component_eq_normal_field (x z Bt th : ℝ) (hx : 0 < x) (hz : 0 < z) (hBt : 0 < Bt) (hth : 0 < th) :
    deriv (fun x ↦ Bt * (x * cos th - z * sin th)) x = Bt * cos th := by
  have hder : HasDerivAt (fun x ↦ Bt * (x * cos th - z * sin th)) _ x :=
    (((hasDerivAt_id' _).mul_const (cos th)).sub_const (z * sin th)).const_mul Bt
  rw [hder.deriv]
  ring

end FieldComponentsFromTheVectorPotential
